import Mathlib

/-!
# Low-temperature Ising series and an ordered adlayer

An Ising ferromagnet (coupling J, field h) has N sites with z neighbours each on a periodic, triangle-free square or simple cubic lattice. With u=exp(−4J/kT) and y=exp(−2h/kT), the partition function relative to the ground state is Λ=1+Λ₁y+Λ₂y²+…, where Λₙ sums over n overturned spins. M0, M1, M2 count three-site sets with 0, 1, 2 internal bonds. On the square lattice, as h→0⁺ and through order u⁴, (ln Λ)/N is φ=u²+2u³+(9/2)u⁴ and the magnetisation per site is msq.

In a square-lattice adlayer, neighbouring atoms repel with energy ep, the chemical potential is mu, and two adjacent sites have occupations (1+sa)/2 and (1+sb)/2, with sa, sb = ±1. For mu=2·ep, the adlayer maps onto the zero-field ferromagnet with J=ep/4 and has grand potential −N(ep+kTφ). In the entropy calculation x=kT and a=ep, so u=exp(−a/x).
-/

open Real

namespace LowTemperatureIsingSeriesAndAn

/-- With M1 = Nz(N − 2z)/2, the coefficient M1 − N²z/2 of y³u^(3z/2−1) in ln Λ equals −Nz², which is linear in N. -/
theorem three_spin_one_bond_log_coefficient (z N M1 : ℝ) (hz : 0 < z) (hN : 0 < N) (eM1 : M1 = N * z * (N - 2 * z) / 2) :
    M1 - N ^ 2 * z / 2 = (-N) * z ^ 2 := by
  subst eM1
  ring

/-- With M1 = Nz(N − 2z)/2, M2 = Nz(z − 1)/2 and M0 the rest of the N(N − 1)(N − 2)/6 triples, the coefficient M0 − N²(N − 1 − z)/2 + N³/3 of y³u^(3z/2) in ln Λ equals N[z(z + 1)/2 + 1/3]. -/
theorem three_spin_no_bond_log_coefficient (z N M1 M2 M0 : ℝ) (hz : 0 < z) (hN : 0 < N) (eM1 : M1 = N * z * (N - 2 * z) / 2)
    (eM2 : M2 = N * z * (z - 1) / 2) (eM0 : M0 = N * (N - 1) * (N - 2) / 6 - M1 - M2) :
    M0 - N ^ 2 * (N - 1 - z) / 2 + N ^ 3 / 3 = N * (z * (z + 1) / 2 + 1 / 3) := by
  subst eM0 eM2 eM1
  ring

/-- The repulsion on one bond, together with a quarter of the chemical-potential term of each of its two sites, equals an Ising coupling ep·sa·sb/4 plus a linear term (ep − mu/2)(sa + sb)/4 plus the constant (ep − mu)/4. -/
theorem adlayer_bond_energy_in_spin_variables (ep mu sa sb : ℝ) (hep : 0 < ep) (hmu : 0 < mu) :
    ep * (1 + sa) * (1 + sb) / 4 - mu / 4 * ((1 + sa) / 2 + (1 + sb) / 2) = ep * sa * sb / 4 + (ep - mu / 2) * (sa + sb) / 4 + (ep - mu) / 4 := by
  ring

/-- For the truncated magnetisation msq = 1 − 2u² − 8u³ − 34u⁴, the fraction (1 − msq)/2 of overturned spins, which are the wrongly occupied sites of the ordered adlayer, equals u² + 4u³ + 17u⁴. -/
theorem wrongly_occupied_fraction_from_magnetisation_series (u msq : ℝ) (hu : 0 < u) (emsq : msq = 1 - 2 * u ^ 2 - 8 * u ^ 3 - 34 * u ^ 4) :
    (1 - msq) / 2 = u ^ 2 + 4 * u ^ 3 + 17 * u ^ 4 := by
  subst emsq
  ring

/-- With u = exp(−a/x) and φ = u² + 2u³ + (9/2)u⁴, the derivative of xφ with respect to x at fixed a equals φ + (a/x)(2u² + 6u³ + 18u⁴). This is the adlayer's configurational entropy per site, in units of k, through order u⁴. -/
theorem entropy_series_from_temperature_derivative (x a : ℝ) (hx : 0 < x) (ha : 0 < a) :
    deriv (fun x ↦ x * ((exp ((-a) / x)) ^ 2 + 2 * (exp ((-a) / x)) ^ 3 + 9 / 2 * (exp ((-a) / x)) ^ 4)) x = (exp ((-a) / x)) ^ 2 + 2 * (exp ((-a) / x)) ^ 3 + 9 / 2 * (exp ((-a) / x)) ^ 4 + a / x * (2 * (exp ((-a) / x)) ^ 2 + 6 * (exp ((-a) / x)) ^ 3 + 18 * (exp ((-a) / x)) ^ 4) := by
  have hder : HasDerivAt (fun x ↦ x * ((exp ((-a) / x)) ^ 2 + 2 * (exp ((-a) / x)) ^ 3 + 9 / 2 * (exp ((-a) / x)) ^ 4)) _ x :=
    (hasDerivAt_id' _).fun_mul (((((hasDerivAt_const _ (-a)).fun_div (hasDerivAt_id' _) (by positivity)).exp.fun_pow 2).fun_add ((((hasDerivAt_const _ (-a)).fun_div (hasDerivAt_id' _) (by positivity)).exp.fun_pow 3).const_mul 2)).fun_add ((((hasDerivAt_const _ (-a)).fun_div (hasDerivAt_id' _) (by positivity)).exp.fun_pow 4).const_mul (9 / 2)))
  rw [hder.deriv]
  field_simp
  ring

end LowTemperatureIsingSeriesAndAn
